import Mathlib

/-!
# Secondary charge transfer from CO₂⁺ to water in nitrogen

Primary ions, formed at time zero in nitrogen, transfer their charge to water and carbon dioxide traces of constant, uniform densities n_W and n_C, with rate coefficients k_W and k_C. CO₂⁺ passes its charge on to water with rate coefficient k_s. There is no reverse step and no charge is lost.

In the theorems, tau is the reaction time, a = k_C·n_C is the first-order rate of transfer to carbon dioxide, w = k_W·n_W + k_C·n_C is the total decay rate of the primary ions, and q = k_s·n_W is the secondary transfer rate. The symbol full is the CO₂⁺ fraction with secondary transfer included, relative to the initial number of primary ions. Without secondary transfer, the mean age of the CO₂⁺ ions is tau/(1 − exp(−w·tau)) − 1/w; q times this age is their relative loss to first order in q.
-/

open Real

namespace SecondaryChargeTransferFromCoTo

/-- For w ≠ q, the CO₂⁺ fraction full = a·(exp(−q·tau) − exp(−w·tau))/(w − q) satisfies its rate equation: its derivative with respect to tau is the formation from primary ions, a·exp(−w·tau), minus the loss to water, q·full. -/
theorem closed_co2_ion_fraction_satisfies_rate_equation (a q tau w full : ℝ) (ha : 0 < a) (hq : 0 < q) (htau : 0 < tau) (hw : 0 < w)
    (hne : w - q ≠ 0) (efull : full = a * (exp ((-q) * tau) - exp ((-w) * tau)) / (w - q)) :
    deriv (fun tau ↦ a * (exp ((-q) * tau) - exp ((-w) * tau)) / (w - q)) tau = a * exp ((-w) * tau) - q * full := by
  subst efull
  have hder : HasDerivAt (fun tau ↦ a * (exp ((-q) * tau) - exp ((-w) * tau)) / (w - q)) _ tau :=
    ((((hasDerivAt_id' _).const_mul (-q)).exp.fun_sub ((hasDerivAt_id' _).const_mul (-w)).exp).const_mul a).div_const (w - q)
  rw [hder.deriv]
  field_simp
  ring

/-- The mean age tau/(1 − exp(−w·tau)) − 1/w of the CO₂⁺ ions without secondary transfer has the derivative (1 − exp(−w·tau)·(1 + w·tau))/(1 − exp(−w·tau))² with respect to the reaction time tau. -/
theorem mean_ion_age_time_derivative (tau w : ℝ) (htau : 0 < tau) (hw : 0 < w) (hne : 1 - exp ((-w) * tau) ≠ 0)
    (hne1 : (1 - exp ((-w) * tau)) ^ 2 ≠ 0) :
    deriv (fun tau ↦ tau / (1 - exp ((-w) * tau)) - 1 / w) tau = (1 - exp ((-w) * tau) * (1 + w * tau)) / (1 - exp ((-w) * tau)) ^ 2 := by
  have hder : HasDerivAt (fun tau ↦ tau / (1 - exp ((-w) * tau)) - 1 / w) _ tau :=
    ((hasDerivAt_id' _).fun_div (((hasDerivAt_id' _).const_mul (-w)).exp.const_sub 1) hne).sub_const (1 / w)
  rw [hder.deriv]
  ring

end SecondaryChargeTransferFromCoTo
